import Mathlib

/-!
# Trilinear coupling and the first-order transition in a Landau model of hybrid improper ferroelectrics

Two nonpolar modes, with components (eu, ev) and (xu, xv) on wave-vector arms u and v, induce a polarization P. For amplitudes q1, q2 on one arm, with Xs = q1², Ys = q2², the assumed free energy density is

a1·Xs/2 + (a1+2Ds)·Ys/2 + bt·(Xs²+Ys²)/4 + λ·Xs·Ys/2 + dt·(Xs+Ys)³/6 + P²/(2ch) + gm·q1·q2·P.

Here ch is ε₀ times the susceptibility at fixed amplitudes, gm is the trilinear coupling, and only a1 depends on temperature. Minimizing over P gives the free energy fsr. Define gs = ch·gm²−λ, ss = Xs+Ys, rr = (Xs−Ys)/ss, Bs = gs−bt−(bt+gs)·rr² and Ks = 3(bt+gs)²/(64dt).

In the completed square, al means a1+Ds·(1−rr); in the derivatives, it means ρ² = (gs−bt)/(gs+bt). At fixed rr with rr² < ρ², a distorted state first reaches the parent free energy 0 when a1 falls to the threshold H = Ks·(ρ²−rr²)²−Ds·(1−rr).
-/

open Real

namespace TrilinearCouplingAndTheFirstOrder

/-- For positive mode components, the sum of the squared same-arm products equals the product of the two modes' squared magnitudes minus the squared cross-arm products. -/
theorem same_arm_products_eq_total_minus_cross_arm_products (eu ev xu xv : ℝ) (heu : 0 < eu) (hev : 0 < ev) (hxu : 0 < xu) (hxv : 0 < xv) :
    eu ^ 2 * xu ^ 2 + ev ^ 2 * xv ^ 2 = (eu ^ 2 + ev ^ 2) * (xu ^ 2 + xv ^ 2) - eu ^ 2 * xv ^ 2 - ev ^ 2 * xu ^ 2 := by
  ring

/-- For positive q1, q2, ch and gm, substituting the induced polarization P = −ch·gm·q1·q2 into the quadratic and trilinear terms P²/(2ch) + gm·q1·q2·P gives −ch·gm²·q1²·q2²/2. -/
theorem polarization_terms_reduce_to_attractive_biquadratic (q1 q2 ch gm : ℝ) (hq1 : 0 < q1) (hq2 : 0 < q2) (hch : 0 < ch) (hgm : 0 < gm) :
    ((-ch) * gm * q1 * q2) ^ 2 / (2 * ch) + gm * q1 * q2 * ((-ch) * gm * q1 * q2) = (-ch) * gm ^ 2 * q1 ^ 2 * q2 ^ 2 / 2 := by
  field_simp
  ring

/-- With Xs = ss·(1+rr)/2 and Ys = ss·(1−rr)/2, the free energy after elimination of P becomes (a1+Ds·(1−rr))·ss/2 − Bs·ss²/8 + dt·ss³/6, where Bs = gs−bt−(bt+gs)·rr². This is stated for positive a1, Ds, bt, gs, dt and ss. -/
theorem free_energy_in_total_squared_amplitude_and_imbalance (bt dt a1 Ds gs ss rr Xs Ys fsr : ℝ) (hbt : 0 < bt) (hdt : 0 < dt) (ha1 : 0 < a1)
    (hDs : 0 < Ds) (hgs : 0 < gs) (hss : 0 < ss) (eXs : Xs = ss * (1 + rr) / 2)
    (eYs : Ys = ss * (1 - rr) / 2)
    (efsr : fsr = a1 * Xs / 2 + (a1 + 2 * Ds) * Ys / 2 + bt * (Xs ^ 2 + Ys ^ 2) / 4 - gs * Xs * Ys / 2 + dt * (Xs + Ys) ^ 3 / 6) :
    fsr = (a1 + Ds * (1 - rr)) * ss / 2 - (gs - bt - (bt + gs) * rr ^ 2) * ss ^ 2 / 8 + dt * ss ^ 3 / 6 := by
  subst efsr eYs eXs
  ring

/-- For positive al, Bs, dt and ss, the free energy al·ss/2 − Bs·ss²/8 + dt·ss³/6 equals (ss/2)·(al − 3Bs²/(64dt)) plus dt·ss/6 times the square of ss − 3Bs/(8dt). -/
theorem free_energy_completed_square (dt ss Bs al : ℝ) (hdt : 0 < dt) (hss : 0 < ss) (hBs : 0 < Bs) (hal : 0 < al) :
    al * ss / 2 - Bs * ss ^ 2 / 8 + dt * ss ^ 3 / 6 = ss / 2 * (al - 3 * Bs ^ 2 / (64 * dt)) + dt * ss / 6 * (ss - 3 * Bs / (8 * dt)) ^ 2 := by
  field_simp
  ring

/-- With al = ρ² and rr ≠ 1, consider (al−rr²)²/(1−rr), the function that is compared with Ds/Ks to decide whether the threshold H is positive. Its derivative with respect to rr, multiplied by (1−rr)², equals (al−rr²)·(3rr²−4rr+al). -/
theorem derivative_of_jump_criterion_function (al rr : ℝ) (hal : 0 < al) (hne : 1 - rr ≠ 0) :
    deriv (fun rr ↦ (al - rr ^ 2) ^ 2 / (1 - rr)) rr * (1 - rr) ^ 2 = (al - rr ^ 2) * (3 * rr ^ 2 - 4 * rr + al) := by
  have hder : HasDerivAt (fun rr ↦ (al - rr ^ 2) ^ 2 / (1 - rr)) _ rr :=
    ((((hasDerivAt_id' _).fun_pow 2).const_sub al).fun_pow 2).fun_div ((hasDerivAt_id' _).const_sub 1) hne
  rw [hder.deriv]
  field_simp
  ring

/-- For positive Ds, Ks and al = ρ², the derivative of the threshold H = Ks·(al−rr²)² − Ds·(1−rr) with respect to rr is Ds − 4Ks·rr·(al−rr²). -/
theorem derivative_of_transition_threshold (Ds al Ks rr : ℝ) (hDs : 0 < Ds) (hal : 0 < al) (hKs : 0 < Ks) :
    deriv (fun rr ↦ Ks * (al - rr ^ 2) ^ 2 - Ds * (1 - rr)) rr = Ds - 4 * Ks * rr * (al - rr ^ 2) := by
  have hder : HasDerivAt (fun rr ↦ Ks * (al - rr ^ 2) ^ 2 - Ds * (1 - rr)) _ rr :=
    (((((hasDerivAt_id' _).fun_pow 2).const_sub al).fun_pow 2).const_mul Ks).fun_sub (((hasDerivAt_id' _).const_sub 1).const_mul Ds)
  rw [hder.deriv]
  ring

end TrilinearCouplingAndTheFirstOrder
